import Mathlib

/-!
# Phosphorus tail in silicon after phosphine switch-off

Silicon grows at a constant rate, doped with phosphorus at a steady concentration until the phosphine is switched off. From then on the phosphorus supply from the gas decays exponentially in time. Phosphorus riding on the surface leaves it by incorporation into the crystal alone, and diffusion in the solid is neglected.

z is the thickness grown since the switch-off. L is the growth rate times the time constant of the gas decay. D is the segregation length, the areal density of phosphorus on the surface divided by the concentration being incorporated; it is independent of concentration. tail is the concentration incorporated at z, divided by the steady concentration before the switch-off.
-/

open Real

namespace PhosphorusTailInSiliconAfterPhosphine

/-- For L ≠ D, the phosphorus tail (L e^(−z/L) − D e^(−z/D))/(L − D) satisfies the surface balance: D times its derivative with respect to z equals the decaying gas supply e^(−z/L) minus the tail itself. -/
theorem tail_satisfies_surface_balance (z L D tail : ℝ) (hz : 0 < z) (hL : 0 < L) (hD : 0 < D) (hne : L - D ≠ 0)
    (etail : tail = (L * exp ((-z) / L) - D * exp ((-z) / D)) / (L - D)) :
    D * deriv (fun z ↦ (L * exp ((-z) / L) - D * exp ((-z) / D)) / (L - D)) z = exp ((-z) / L) - tail := by
  subst etail
  have hder : HasDerivAt (fun z ↦ (L * exp ((-z) / L) - D * exp ((-z) / D)) / (L - D)) _ z :=
    ((((hasDerivAt_id' _).fun_neg.div_const L).exp.const_mul L).fun_sub (((hasDerivAt_id' _).fun_neg.div_const D).exp.const_mul D)).div_const (L - D)
  rw [hder.deriv]
  field_simp
  ring

/-- At fixed grown thickness z, the derivative of the gas term L e^(−z/L) with respect to the length L is (1 + z/L) e^(−z/L). -/
theorem deriv_gas_term_wrt_gas_length (z L : ℝ) (hz : 0 < z) (hL : 0 < L) :
    deriv (fun L ↦ L * exp ((-z) / L)) L = (1 + z / L) * exp ((-z) / L) := by
  have hder : HasDerivAt (fun L ↦ L * exp ((-z) / L)) _ L :=
    (hasDerivAt_id' _).fun_mul ((hasDerivAt_const _ (-z)).fun_div (hasDerivAt_id' _) (by positivity)).exp
  rw [hder.deriv]
  field_simp
  ring

end PhosphorusTailInSiliconAfterPhosphine
